import Mathlib

/-!
# Screening and phonon exchange in jellium

Jellium replaces the ions of a metal by a uniform, deformable positive fluid. Its electrons screen charges in the static Thomas-Fermi way, and two electrons can exchange one longitudinal phonon, treated in second-order perturbation theory.

Formulas are in Gaussian form. For one Fourier component, q is the wave number and rho the added charge density. The elementary charge is es, and dos is the density of states at the Fermi level per spin and per volume.

In the exchange, the energy ħ·w passes between the electrons, and wq is the angular frequency of the phonon. The screened Coulomb matrix element is v. The phonon part of the interaction is taken as v·wq²/(w² − wq²).
-/

open Real

namespace ScreeningAndPhononExchangeInJellium

/-- The potential 4π·rho/(q² + 8π·es²·dos) satisfies Poisson's equation for the added charge together with the electron charge that this potential induces. -/
theorem screened_potential_satisfies_poisson (q es rho dos : ℝ) (hq : 0 < q) (hes : 0 < es) (hrho : 0 < rho) (hdos : 0 < dos) :
    q ^ 2 * (4 * π * rho / (q ^ 2 + 8 * π * es ^ 2 * dos)) = 4 * π * rho - 8 * π * es ^ 2 * dos * (4 * π * rho / (q ^ 2 + 8 * π * es ^ 2 * dos)) := by
  field_simp
  ring

/-- The frequency denominators of the two time orders of one-phonon exchange combine to 2·wq/(w² − wq²). -/
theorem phonon_exchange_time_orders_sum (w wq : ℝ) (hw : 0 < w) (hwq : 0 < wq) (hne : w - wq ≠ 0) (hne1 : w ^ 2 - wq ^ 2 ≠ 0) :
    1 / (w - wq) - 1 / (w + wq) = 2 * wq / (w ^ 2 - wq ^ 2) := by
  field_simp
  ring

/-- The screened Coulomb repulsion and the phonon part of the interaction add up to v·w²/(w² − wq²). -/
theorem coulomb_plus_phonon_interaction (w v wq : ℝ) (hw : 0 < w) (hv : 0 < v) (hwq : 0 < wq) (hne : w ^ 2 - wq ^ 2 ≠ 0) :
    v + v * wq ^ 2 / (w ^ 2 - wq ^ 2) = v * w ^ 2 / (w ^ 2 - wq ^ 2) := by
  field_simp
  ring

end ScreeningAndPhononExchangeInJellium
